import Mathlib

/-!
# Open gap of a silicon trench during thermal oxidation

A long, deep trench in silicon is filled by thermally oxidising its walls. In a cross-section far from the mouth and the bottom, the remaining silicon is rigid, the walls recede uniformly, and all consumed silicon ends up in the oxide. The oxide is incompressible and does not flow along the depth.

W is the initial trench width, and S is the distance by which each silicon wall has receded. The oxide occupies 1 + u times the volume of the silicon consumed, so the constant u is the volume ratio minus one. W, S and u are positive. In this model the silicon walls are W + 2S apart and each carries oxide of thickness (1 + u)S, so the open gap is W + 2S − 2(1 + u)S. The theorems are algebraic identities for this expression.
-/

open Real

namespace OpenGapOfASiliconTrench

/-- The open gap, the wall separation W + 2S minus two oxide layers of thickness (1 + u)S, equals W − 2uS. -/
theorem trench_gap_linear_in_wall_recession (u W S : ℝ) (hu : 0 < u) (hW : 0 < W) (hS : 0 < S) :
    W + 2 * S - 2 * (1 + u) * S = W - 2 * u * S := by
  ring

/-- At the recession S = W/(2(1 + u)), where each oxide layer is W/2 thick, the open gap equals W/(1 + u). -/
theorem trench_gap_when_oxide_thickness_is_half_initial_width (u W : ℝ) (hu : 0 < u) (hW : 0 < W) :
    W + 2 * (W / (2 * (1 + u))) - 2 * (1 + u) * (W / (2 * (1 + u))) = W / (1 + u) := by
  field_simp
  ring

end OpenGapOfASiliconTrench
